import Mathlib

/-!
# Intrinsic and extrinsic transconductance of an AlN/GaN HEMT

In a model of an AlN/GaN HEMT, the saturated drain current per gate width is k·x²/(x + w). Here x is the internal drive voltage v_gs − V_T + δ·v_ds, with the internal gate and drain voltages v_gs and v_ds relative to the internal source, the threshold V_T and the drain control δ. The factor k is the barrier permittivity times the carrier velocity divided by the barrier thickness, and w is a field scale times the gate length.

The access resistances R_s and R_d are constant, the gate draws no current, and the intrinsic drain conductance is δ times the intrinsic transconductance. An intrinsic transconductance a then gives the extrinsic value a/(1 + a·p) at fixed terminal drain voltage, with p = R_s + δ·(R_s + R_d). After a change of the device or its bias that leaves p as it was, the intrinsic transconductance is b.
-/

open Real

namespace IntrinsicAndExtrinsicTransconductanceOfAn

/-- The derivative of the saturated current k·x²/(x + w) with respect to the drive voltage x is k·x·(x + 2w)/(x + w)². -/
theorem deriv_saturated_current_wrt_drive_voltage (x k w : ℝ) (hx : 0 < x) (hk : 0 < k) (hw : 0 < w) :
    deriv (fun x ↦ k * x ^ 2 / (x + w)) x = k * x * (x + 2 * w) / (x + w) ^ 2 := by
  have hder : HasDerivAt (fun x ↦ k * x ^ 2 / (x + w)) _ x :=
    (((hasDerivAt_id' _).fun_pow 2).const_mul k).fun_div ((hasDerivAt_id' _).add_const w) (by positivity)
  rw [hder.deriv]
  ring

/-- When the intrinsic transconductance goes from a to b at the same p, the relative change of the extrinsic transconductance equals that of the intrinsic one divided by 1 + b·p. -/
theorem relative_change_of_extrinsic_transconductance (a b p : ℝ) (ha : 0 < a) (hb : 0 < b) (hp : 0 < p) :
    b / (1 + b * p) / (a / (1 + a * p)) - 1 = (b / a - 1) / (1 + b * p) := by
  field_simp
  ring

end IntrinsicAndExtrinsicTransconductanceOfAn
